import Mathlib

/-!
# Varshni gap reduction matched to a Bose-Einstein law

Two laws model a semiconductor band gap that shrinks on heating from its zero-temperature value E₀. At absolute temperature t, the Varshni law gives the gap E₀ − α t²/(t + b), with α > 0 and b > 0. The Bose-Einstein law gives E₀ − 2a/(exp(th/t) − 1), where a > 0 is an energy and th > 0 is the energy of one effective phonon mode divided by the Boltzmann constant. Both laws have the same straight-line asymptote at high temperature when α = 2a/th and b = th/2; the Varshni law with these values is called matched. The reduction is E₀ minus the gap, and u = th/t is the inverse reduced temperature.
-/

open Real

namespace VarshniGapReductionMatchedToA

/-- The temperature factor t²/(t + b) of the Varshni law equals the linear expression t − b plus the remainder b²/(t + b). -/
theorem varshni_fraction_eq_linear_add_remainder (t b : ℝ) (ht : 0 < t) (hb : 0 < b) :
    t ^ 2 / (t + b) = t - b + b ^ 2 / (t + b) := by
  field_simp
  ring

/-- With α = 2a/th and b = th/2, the Varshni reduction of the gap at temperature t equals 4a t²/(th (2t + th)). -/
theorem matched_varshni_reduction_eq (a th t : ℝ) (ha : 0 < a) (hth : 0 < th) (ht : 0 < t) :
    2 * a / th * t ^ 2 / (t + th / 2) = 4 * a * t ^ 2 / (th * (2 * t + th)) := by
  field_simp
  ring

/-- At the temperature th/u, the matched Varshni reduction of the gap equals 4a/(u (u + 2)). -/
theorem matched_varshni_reduction_in_inverse_reduced_temperature (u a th : ℝ) (hu : 0 < u) (ha : 0 < a) (hth : 0 < th) :
    2 * a / th * (th / u) ^ 2 / (th / u + th / 2) = 4 * a / (u * (u + 2)) := by
  field_simp
  ring

end VarshniGapReductionMatchedToA
